import Mathlib

/-!
# Thermal fluctuation and radiation limits of a microbolometer

A microbolometer element with heat capacity C and thermal conductance G to its surroundings obeys a linear heat balance. It absorbs the fraction a of an incident signal P·cos(w·t), where P is the power amplitude, w the angular frequency and t the time; th is the resulting temperature deviation. For radiation, the front face of area A has emissivity a and exchanges heat with black surroundings at temperature b, and this is the only heat path. T is the element temperature, s the Stefan–Boltzmann constant and k the Boltzmann constant. The detectivity is √A divided by the noise-equivalent power, with thermal fluctuations as the only noise and the element and surroundings at a common mean temperature (b = T). For a photon mode, w is instead the photon energy hν and T the temperature of the radiation.
-/

open Real

namespace ThermalFluctuationAndRadiationLimitsOf

/-- The stated oscillating temperature deviation solves the linear heat balance: stored heat per unit time plus heat flow to the surroundings equals the absorbed signal power a·P·cos(w·t). -/
theorem signal_response_satisfies_heat_balance (w C G t P a th : ℝ) (hw : 0 < w) (hC : 0 < C) (hG : 0 < G) (ht : 0 < t) (hP : 0 < P)
    (ha : 0 < a)
    (eth : th = a * P * (G * cos (w * t) + w * C * sin (w * t)) / (G ^ 2 + w ^ 2 * C ^ 2)) :
    C * deriv (fun t ↦ a * P * (G * cos (w * t) + w * C * sin (w * t)) / (G ^ 2 + w ^ 2 * C ^ 2)) t + G * th = a * P * cos (w * t) := by
  subst eth
  have hder : HasDerivAt (fun t ↦ a * P * (G * cos (w * t) + w * C * sin (w * t)) / (G ^ 2 + w ^ 2 * C ^ 2)) _ t :=
    (((((hasDerivAt_id' _).const_mul w).cos.const_mul G).fun_add (((hasDerivAt_id' _).const_mul w).sin.const_mul (w * C))).const_mul (a * P)).div_const (G ^ 2 + w ^ 2 * C ^ 2)
  rw [hder.deriv]
  field_simp
  ring

/-- The derivative of the net radiative loss a·s·A·(T⁴ − b⁴) with respect to the element temperature T is 4·a·s·A·T³. -/
theorem radiative_conductance_eq_deriv_net_loss (b T A a s : ℝ) (hb : 0 < b) (hT : 0 < T) (hA : 0 < A) (ha : 0 < a) (hs : 0 < s) :
    deriv (fun T ↦ a * s * A * (T ^ 4 - b ^ 4)) T = 4 * a * s * A * T ^ 3 := by
  have hder : HasDerivAt (fun T ↦ a * s * A * (T ^ 4 - b ^ 4)) _ T :=
    (((hasDerivAt_id' _).fun_pow 4).sub_const (b ^ 4)).const_mul (a * s * A)
  rw [hder.deriv]
  ring

/-- With the derivative of the net radiative loss as the conductance, the expression for the squared detectivity, a²·A/(4·k·T²·conductance), equals a/(16·k·s·T⁵). -/
theorem sq_detectivity_radiation_limit (b k T A a s : ℝ) (hb : 0 < b) (hk : 0 < k) (hT : 0 < T) (hA : 0 < A) (ha : 0 < a)
    (hs : 0 < s) (hne : 4 * k * T ^ 2 * deriv (fun T ↦ a * s * A * (T ^ 4 - b ^ 4)) T ≠ 0) :
    a ^ 2 * A / (4 * k * T ^ 2 * deriv (fun T ↦ a * s * A * (T ^ 4 - b ^ 4)) T) = a / (16 * k * s * T ^ 5) := by
  have hder : HasDerivAt (fun T ↦ a * s * A * (T ^ 4 - b ^ 4)) _ T :=
    (((hasDerivAt_id' _).fun_pow 4).sub_const (b ^ 4)).const_mul (a * s * A)
  rw [hder.deriv]
  field_simp
  ring

/-- The expression for the energy variance of a thermal photon mode equals k·T² times the temperature derivative of its mean thermal energy w/(exp(w/(k·T)) − 1). -/
theorem photon_mode_energy_variance_eq_heat_capacity_form (w k T : ℝ) (hw : 0 < w) (hk : 0 < k) (hT : 0 < T)
    (hne : (exp (w / (k * T)) - 1) ^ 2 ≠ 0) (hne1 : exp (w / (k * T)) - 1 ≠ 0) :
    w ^ 2 * exp (w / (k * T)) / (exp (w / (k * T)) - 1) ^ 2 = k * T ^ 2 * deriv (fun T ↦ w / (exp (w / (k * T)) - 1)) T := by
  have hder : HasDerivAt (fun T ↦ w / (exp (w / (k * T)) - 1)) _ T :=
    (hasDerivAt_const _ w).fun_div (((hasDerivAt_const _ w).fun_div ((hasDerivAt_id' _).const_mul k) (by positivity)).exp.sub_const 1) hne1
  rw [hder.deriv]
  field_simp
  ring

end ThermalFluctuationAndRadiationLimitsOf
